import Mathlib

/-!
# On/off current ratio of a DRAM access transistor with fixed leakage

A storage capacitor of constant capacitance cs is written from 0 to the voltage v through a transistor in the conducting time t1, then held for the off time t2. A constant leakage current il outside the transistor channel discharges it in both intervals. For reading, the capacitor is connected to a bit line of capacitance cb, precharged to half the high write level. The written voltage v exceeds this precharge voltage by a, and s is the smallest bit-line signal required. The stored voltage may therefore fall by a − s·(1 + cb/cs) during t2. On and off currents are positive magnitudes of the transistor current, averaged over t1 and t2.

In the theorems with x, b and k, x is the storage capacitance, b = il·t1/v and k = (s·cb + il·t2)/(a − s).
-/

open Real

namespace OnOffCurrentRatioOfA

/-- The ratio of the mean on current needed for writing to the mean off current allowed during retention equals t2·v/(t1·(a − s)) times the quotient of cs + il·t1/v and cs − (s·cb + il·t2)/(a − s). -/
theorem on_off_ratio_eq_capacitance_quotient (cs cb v a s il t1 t2 : ℝ) (hcs : 0 < cs) (hcb : 0 < cb) (hv : 0 < v) (ha : 0 < a)
    (hs : 0 < s) (hil : 0 < il) (ht1 : 0 < t1) (ht2 : 0 < t2)
    (hne : cs * (a - s * (1 + cb / cs)) / t2 - il ≠ 0)
    (hne1 : cs - (s * cb + il * t2) / (a - s) ≠ 0) (hne2 : t1 * (a - s) ≠ 0)
    (hne3 : a - s ≠ 0) :
    (cs * v / t1 + il) / (cs * (a - s * (1 + cb / cs)) / t2 - il) = t2 * v / (t1 * (a - s)) * (cs + il * t1 / v) / (cs - (s * cb + il * t2) / (a - s)) := by
  field_simp
  ring

/-- The capacitance-dependent factor of the current ratio, (x + b)/(x − k), is the sum of the constant 1 and a term inversely proportional to x − k. -/
theorem capacitance_quotient_eq_one_add_pole_term (x b k : ℝ) (hx : 0 < x) (hb : 0 < b) (hk : 0 < k) (hne : x - k ≠ 0) :
    (x + b) / (x - k) = 1 + (b + k) / (x - k) := by
  field_simp
  ring

/-- The local exponent of the factor (x + b)/(x − k) in the storage capacitance x, that is, x times the derivative of its logarithm with respect to x, equals −x·(b + k)/((x + b)·(x − k)). -/
theorem local_exponent_of_capacitance_quotient (x b k : ℝ) (hx : 0 < x) (hb : 0 < b) (hk : 0 < k) (hne : x - k ≠ 0)
    (hne1 : (x + b) * (x - k) ≠ 0) :
    x * deriv (fun x ↦ log ((x + b) / (x - k))) x = (-x) * (b + k) / ((x + b) * (x - k)) := by
  have hder : HasDerivAt (fun x ↦ log ((x + b) / (x - k))) _ x :=
    (((hasDerivAt_id' _).add_const b).fun_div ((hasDerivAt_id' _).sub_const k) hne).log (by positivity)
  rw [hder.deriv]
  field_simp
  ring

end OnOffCurrentRatioOfA
